import Mathlib

/-!
# Møller–Plesset perturbation theory for a two-electron, two-orbital bond: algebraic steps

Two electrons occupy the even and odd orbitals φ₁, φ₂ of a symmetric bond, as in minimal-basis H₂. h11, h22 are the diagonal one-electron integrals, J11, J22, J12 the Coulomb integrals (ii|jj), and K=(12|12)>0 the exchange integral. Taken as given are the Hartree–Fock orbital energies ep1=h11+J11 and ep2=h22+2·J12−K, and the Hamiltonian's diagonal elements: 2·h11+J11 for the reference determinant φ₁², and 2·h22+J22 for the doubly excited determinant φ₂².

The Møller–Plesset partition is H₀+lam·V, with coupling strength lam and V=H−H₀. H₀ is the sum of the Fock operators, with diagonal elements 2·ep1 and 2·ep2. The orbital gap is g=ep2−ep1>0, and w=J11+J22−4·J12+2·K is V's diagonal element for φ₂² minus that for φ₁². The two-state secular equation has roots containing √((g+lam·w/2)²+lam²·K²). Their expansion in lam uses the energy scale rho=√(K²+w²/4) and Legendre polynomials with argument xs=−w/(2·rho).
-/

open Real

namespace MLlerPlessetPerturbationTheoryFor

/-- For the reference determinant, the diagonal element of the Hamiltonian minus the zeroth-order energy 2·ep1 is −J11. -/
theorem reference_diagonal_perturbation_eq_neg_coulomb (h11 J11 ep1 : ℝ) (eep1 : ep1 = h11 + J11) :
    2 * h11 + J11 - 2 * ep1 = -J11 := by
  subst eep1
  ring

/-- For the doubly excited determinant, the diagonal element of the Hamiltonian minus the zeroth-order energy 2·ep2 is J22 − 4·J12 + 2·K. -/
theorem double_excitation_diagonal_perturbation_eq (K h22 J22 J12 ep2 : ℝ) (hK : 0 < K) (eep2 : ep2 = h22 + 2 * J12 - K) :
    2 * h22 + J22 - 2 * ep2 = J22 - 4 * J12 + 2 * K := by
  subst eep2
  ring

/-- The Hamiltonian's diagonal element for the doubly excited determinant minus that for the reference equals twice the orbital gap plus J11 + J22 − 4·J12 + 2·K, which is w. -/
theorem determinant_separation_eq_twice_gap_add_w (K h11 h22 J11 J22 J12 ep1 ep2 : ℝ) (hK : 0 < K) (eep1 : ep1 = h11 + J11)
    (eep2 : ep2 = h22 + 2 * J12 - K) :
    2 * h22 + J22 - (2 * h11 + J11) = 2 * (ep2 - ep1) + J11 + J22 - 4 * J12 + 2 * K := by
  subst eep2 eep1
  ring

/-- With z = lam·rho/g, the radicand (g + lam·w/2)² + lam²·K² of the secular roots equals g² times 1 − 2·xs·z + z², the quadratic in the generating function of the Legendre polynomials. -/
theorem secular_radicand_eq_legendre_form (g K w lam rho xs : ℝ) (hg : 0 < g) (hK : 0 < K) (hne : 2 * rho ≠ 0)
    (erho : rho = √(K ^ 2 + w ^ 2 / 4)) (exs : xs = (-w) / (2 * rho)) :
    g ^ 2 * (1 - 2 * xs * lam * rho / g + (lam * rho / g) ^ 2) = (g + lam * w / 2) ^ 2 + lam ^ 2 * K ^ 2 := by
  subst exs erho
  field_simp
  rw [Real.sq_sqrt (by positivity)]
  ring

end MLlerPlessetPerturbationTheoryFor
